import Mathlib

/-!
# RF breakdown in a gap with a direct field

Electrons in a microwave gap drift and diffuse between two absorbing plates a distance L apart. The RF field is uniform and parallel to the plates, and a direct field of magnitude y acts across the gap. The diffusion coefficient Ds and the electron mobility m1 are constant, so the drift velocity is v = m1·y. At breakdown, the cycle-averaged ionization frequency per electron is taken to be Ds·((π/L)² + (v/(2·Ds))²). The dimensionless ratio x = v·L/Ds compares drift with diffusion.

For the RF breakdown amplitude E, the ionization frequency supplied by the fields is assumed to be linear, al·(E + cc·y). Here al is its derivative with respect to E, and al·cc is its derivative with respect to y.
-/

open Real

namespace RfBreakdownInAGapWith

/-- The number of ionizations per electron at breakdown during one drift time L/v, π²/x + x/4, equals π plus the square of π/√x − √x/2. -/
theorem ionizations_per_drift_time_eq_pi_add_sq (x : ℝ) (hx : 0 < x) :
    π ^ 2 / x + x / 4 = π + (π / √x - √x / 2) ^ 2 := by
  field_simp
  rw [Real.sq_sqrt (by positivity)]
  ring

/-- With the linear ionization supply, the derivative of the RF breakdown amplitude with respect to the direct field y is (m1²·y/(2·Ds) − al·cc)/al. -/
theorem deriv_rf_breakdown_amplitude_wrt_direct_field (L Ds y m1 al cc : ℝ) (hL : 0 < L) (hDs : 0 < Ds) (hy : 0 < y) (hm1 : 0 < m1)
    (hal : 0 < al) (hcc : 0 < cc) :
    deriv (fun y ↦ (Ds * (π / L) ^ 2 + m1 ^ 2 * y ^ 2 / (4 * Ds)) / al - cc * y) y = (m1 ^ 2 * y / (2 * Ds) - al * cc) / al := by
  have hder : HasDerivAt (fun y ↦ (Ds * (π / L) ^ 2 + m1 ^ 2 * y ^ 2 / (4 * Ds)) / al - cc * y) _ y :=
    ((((((hasDerivAt_id' _).fun_pow 2).const_mul (m1 ^ 2)).div_const (4 * Ds)).const_add (Ds * (π / L) ^ 2)).div_const al).fun_sub ((hasDerivAt_id' _).const_mul cc)
  rw [hder.deriv]
  field_simp
  ring

end RfBreakdownInAGapWith
